import Mathlib

/-!
# Adatom diffusion to steps on a silver electrode

Silver ions discharge on the flat terraces of an electrode, forming dilute neutral adatoms that diffuse to parallel, fixed steps or dissolve again. The profile is steady, and the steps keep the adatom concentration at its equilibrium value Γ₀. Ion depletion, ohmic drop, island nucleation and direct discharge at steps are neglected. The surface diffusion coefficient and the exchange current density i₀ do not depend on potential.

X is half the terrace width, and al is the transfer coefficient of dissolution. The dimensionless overpotential is s = zFη/(RT), negative for deposition, where η is the overpotential and z the ion's charge number. The adatom penetration length is l0 at equilibrium and l0·exp(−al·s/2) at overpotential s. The second theorem keeps the length at l0 for every s, a simplification that violates the adatom balance away from equilibrium.
-/

open Real

namespace AdatomDiffusionToStepsOnA

/-- At the step, a distance X from the terrace middle, the expression for the adatom concentration divided by Γ₀ equals 1 at every overpotential s. -/
theorem adatom_profile_eq_one_at_step (X l0 al s : ℝ) (hX : 0 < X) (hl0 : 0 < l0) (hal : 0 < al) :
    exp (-s) + (1 - exp (-s)) * cosh (X / (l0 * exp ((-al) * s / 2))) / cosh (X / (l0 * exp ((-al) * s / 2))) = 1 := by
  field_simp
  ring

/-- With the penetration length held at l0, the expression for the terrace-averaged current density divided by i₀ has the derivative (l0/X)·tanh(X/l0) with respect to s at s = 0. -/
theorem fixed_length_current_slope_at_equilibrium (X l0 al : ℝ) (hX : 0 < X) (hl0 : 0 < l0) (hal : 0 < al) :
    deriv (fun s ↦ (exp (al * s) - exp ((-(1 - al)) * s)) * (l0 / X) * tanh (X / l0)) 0 = l0 / X * tanh (X / l0) := by
  have hder : HasDerivAt (fun s ↦ (exp (al * s) - exp ((-(1 - al)) * s)) * (l0 / X) * tanh (X / l0)) _ 0 :=
    ((((hasDerivAt_id' _).const_mul al).exp.fun_sub ((hasDerivAt_id' _).const_mul (-(1 - al))).exp).mul_const (l0 / X)).mul_const (tanh (X / l0))
  rw [hder.deriv]
  norm_num

end AdatomDiffusionToStepsOnA
